import Mathlib

/-!
# Diffusion and differential mobility of a hopping ion in a high field

An ion of charge q > 0 hops without memory between neighbouring identical wells a distance a apart, along a uniform field f. Each barrier top lies midway between two wells, and the field shifts neither wells nor tops in position. The thermal energy k_B·T is b, and g is the hopping rate per direction at zero field, independent of f. With the reduced field u = q·a·f/(2b), the forward and backward rates are g·exp(u) and g·exp(−u). They give the drift velocity v = 2·a·g·sinh u and the longitudinal diffusion coefficient D = a²·g·cosh u, which is half the growth rate of the position variance. The ratio D/v, measured in units of b/(q·f), is u·coth u; for u > 0 it exceeds 1 exactly when u·cosh u − sinh u is positive.
-/

open Real

namespace DiffusionAndDifferentialMobilityOfA

/-- For a positive reduced field u, the derivative of u·cosh u − sinh u with respect to u is u·sinh u. -/
theorem deriv_u_mul_cosh_sub_sinh (u : ℝ) (hu : 0 < u) :
    deriv (fun u ↦ u * cosh u - sinh u) u = u * sinh u := by
  have hder : HasDerivAt (fun u ↦ u * cosh u - sinh u) _ u :=
    ((hasDerivAt_id' _).fun_mul (hasDerivAt_id' _).cosh).fun_sub (hasDerivAt_id' _).sinh
  rw [hder.deriv]
  ring

/-- The diffusion coefficient divided by the differential mobility dv/df equals b/q, the thermal energy over the charge, at any field f > 0 where dv/df is nonzero. -/
theorem diffusion_div_differential_mobility (a q f b g : ℝ) (ha : 0 < a) (hq : 0 < q) (hf : 0 < f) (hb : 0 < b) (hg : 0 < g)
    (hne : deriv (fun f ↦ 2 * a * g * sinh (q * a * f / (2 * b))) f ≠ 0) :
    a ^ 2 * g * cosh (q * a * f / (2 * b)) / deriv (fun f ↦ 2 * a * g * sinh (q * a * f / (2 * b))) f = b / q := by
  have hder : HasDerivAt (fun f ↦ 2 * a * g * sinh (q * a * f / (2 * b))) _ f :=
    (((hasDerivAt_id' _).const_mul (q * a)).div_const (2 * b)).sinh.const_mul (2 * a * g)
  rw [hder.deriv]
  field_simp

end DiffusionAndDifferentialMobilityOfA
